import Mathlib

/-!
# Interstitial flux through a band of dislocation loops

Self-interstitials diffuse steadily, with diffusivity Ds, toward a perfectly absorbing crystal surface. At depth ds they meet a dilute sheet of dislocation loops, Nn per area, with radius Rs and capture-tube radius r. Each loop absorbs qs interstitials per time; at large distance s it acts as a point sink in the ambient excess density ua. Its capture length Ls is defined by qs = Ds·Ls·(ambient minus tube-wall density); for thin tubes Ls = 4π²·Rs/ln(8·Rs/r). With dc the equilibrium density at the loops minus that at the surface, and J₀ the flux supplied from below, the ratio of surface flux to supply is (1 + Nn·Ls·Ds·dc/J₀)/(1 + Nn·Ls·ds). For dc = 0, Nn·Ls·ds is the ratio of captured to transmitted flux; at fixed ds and Nn·Rs² (equal interstitial storage) it is proportional to 1/(Rs·ln(8·Rs/r)).
-/

open Real

namespace InterstitialFluxThroughABandOf

/-- For the point-sink field ua − qs/(4π·Ds·s), the inward diffusion current through a sphere of any radius s > 0, namely 4π·s²·Ds times the radial derivative of the field, equals qs. -/
theorem point_sink_current_through_sphere (s Ds qs ua : ℝ) (hs : 0 < s) (hDs : 0 < Ds) (hqs : 0 < qs) (hua : 0 < ua) :
    4 * π * s ^ 2 * Ds * deriv (fun s ↦ ua - qs / (4 * π * Ds * s)) s = qs := by
  have hder : HasDerivAt (fun s ↦ ua - qs / (4 * π * Ds * s)) _ s :=
    ((hasDerivAt_const _ qs).fun_div ((hasDerivAt_id' _).const_mul (4 * π * Ds)) (by positivity)).const_sub ua
  rw [hder.deriv]
  field_simp
  ring

/-- At fixed tube radius r, the factor 1/(Rs·ln(8·Rs/r)) in the ratio of captured to transmitted flux has the logarithmic derivative −1 − 1/ln(8·Rs/r) with respect to ln Rs, provided ln(8·Rs/r) ≠ 0. -/
theorem log_derivative_of_capture_factor_in_loop_radius (r Rs : ℝ) (hr : 0 < r) (hRs : 0 < Rs) (hne : Rs * log (8 * Rs / r) ≠ 0)
    (hne1 : log (8 * Rs / r) ≠ 0) :
    Rs * deriv (fun Rs ↦ 1 / (Rs * log (8 * Rs / r))) Rs * (Rs * log (8 * Rs / r)) = (-1) - 1 / log (8 * Rs / r) := by
  have hder : HasDerivAt (fun Rs ↦ 1 / (Rs * log (8 * Rs / r))) _ Rs :=
    (hasDerivAt_const _ 1).fun_div ((hasDerivAt_id' _).fun_mul ((((hasDerivAt_id' _).const_mul 8).div_const r).log (by positivity))) hne
  rw [hder.deriv]
  grind

/-- For a positive difference dc of the equilibrium densities and the supply J₀ = Ds·dc/ds, the expression for the ratio of surface flux to supply equals 1. -/
theorem flux_ratio_eq_one_at_balancing_supply (ds Ds Ls Nn dc : ℝ) (hds : 0 < ds) (hDs : 0 < Ds) (hLs : 0 < Ls) (hNn : 0 < Nn)
    (hdc : 0 < dc) :
    (1 + Nn * Ls * Ds * dc / (Ds * dc / ds)) / (1 + Nn * Ls * ds) = 1 := by
  field_simp

end InterstitialFluxThroughABandOf
